import Mathlib

/-!
# Hydrolysis ratio of aqueous metal cations in the partial-charge model

A metal cation of charge zsym (in elementary charges) with nsym water ligands loses protons to an aqueous solution, which turns water ligands into hydroxide. The hydrolysis ratio, hsym, is the mean number of hydroxide ligands per metal atom. Msym, Osym and Hsym are the electronegativities of the neutral metal, oxygen and hydrogen atoms, and dMs, dOs and dHs are their partial charges in the complexes. The model assumes that charging an atom of electronegativity χ to the partial charge δ costs the energy χδ + ½·ksym·√χ·δ², with the same constant ksym for all atoms, and that proton exchange brings the complexes to the electronegativity xsym of the solution. Each partial charge is then δ = (xsym − χ)/(ksym·√χ).
-/

open Real

namespace HydrolysisRatioOfAqueousMetalCations

/-- If the hydrolysis ratio is (zsym − dMs − nsym·dOs − 2·nsym·dHs)/(1 − dHs), the partial charges of one metal atom, nsym oxygen atoms and 2·nsym − hsym hydrogen atoms add up to the mean charge per complex, zsym − hsym. -/
theorem hydrolysis_ratio_satisfies_charge_balance (xsym Msym Osym Hsym ksym zsym nsym dHs dMs dOs hsym : ℝ) (hxsym : 0 < xsym)
    (hMsym : 0 < Msym) (hOsym : 0 < Osym) (hHsym : 0 < Hsym) (hksym : 0 < ksym)
    (hzsym : 0 < zsym) (hnsym : 0 < nsym) (hne : 1 - dHs ≠ 0)
    (edHs : dHs = (xsym - Hsym) / (ksym * √Hsym))
    (edMs : dMs = (xsym - Msym) / (ksym * √Msym))
    (edOs : dOs = (xsym - Osym) / (ksym * √Osym))
    (ehsym : hsym = (zsym - dMs - nsym * dOs - 2 * nsym * dHs) / (1 - dHs)) :
    dMs + nsym * dOs + (2 * nsym - hsym) * dHs = zsym - hsym := by
  subst ehsym edOs edMs edHs
  grind

/-- The derivative of the hydrolysis ratio with respect to the electronegativity of the neutral metal atom, with the electronegativity of the solution, the cation charge and the number of ligands held fixed, is (xsym + Msym)/(2·ksym·(√Msym)³·(1 − dHs)). -/
theorem deriv_hydrolysis_ratio_wrt_metal_electronegativity (xsym Msym Osym Hsym ksym zsym nsym dHs : ℝ) (hxsym : 0 < xsym) (hMsym : 0 < Msym)
    (hOsym : 0 < Osym) (hHsym : 0 < Hsym) (hksym : 0 < ksym) (hzsym : 0 < zsym)
    (hnsym : 0 < nsym) (hne : 1 - (xsym - Hsym) / (ksym * √Hsym) ≠ 0)
    (hne1 : 2 * ksym * (√Msym) ^ 3 * (1 - dHs) ≠ 0)
    (edHs : dHs = (xsym - Hsym) / (ksym * √Hsym)) :
    deriv (fun Msym ↦ (zsym - (xsym - Msym) / (ksym * √Msym) - nsym * ((xsym - Osym) / (ksym * √Osym)) - 2 * nsym * ((xsym - Hsym) / (ksym * √Hsym))) / (1 - (xsym - Hsym) / (ksym * √Hsym))) Msym = (xsym + Msym) / (2 * ksym * (√Msym) ^ 3 * (1 - dHs)) := by
  subst edHs
  have hder : HasDerivAt (fun Msym ↦ (zsym - (xsym - Msym) / (ksym * √Msym) - nsym * ((xsym - Osym) / (ksym * √Osym)) - 2 * nsym * ((xsym - Hsym) / (ksym * √Hsym))) / (1 - (xsym - Hsym) / (ksym * √Hsym))) _ Msym :=
    ((((((hasDerivAt_id' _).const_sub xsym).fun_div (((hasDerivAt_id' _).sqrt (by positivity)).const_mul ksym) (by positivity)).const_sub zsym).sub_const (nsym * ((xsym - Osym) / (ksym * √Osym)))).sub_const (2 * nsym * ((xsym - Hsym) / (ksym * √Hsym)))).div_const (1 - (xsym - Hsym) / (ksym * √Hsym))
  rw [hder.deriv]
  field_simp
  rw [Real.sq_sqrt (by positivity)]
  ring

end HydrolysisRatioOfAqueousMetalCations
